import Mathlib

/-!
# Indium adatom density and current at the edge of a mask stripe

Long, parallel InAs trenches on silicon are separated by mask stripes of width w. Indium impinges on the mask with flux f (atoms per area and time). Adatoms there diffuse and desorb after a mean residence time t, without interacting or nucleating. The diffusion length on the mask is l, so the diffusion coefficient is l²/t. The openings absorb perfectly, and the state is steady. With x measured across the stripe from its midline, the adatom density on the mask is f·t·(1 − cosh(x/l)/cosh(w/(2l))). All four quantities w, l, f and t are positive.
-/

open Real

namespace IndiumAdatomDensityAndCurrentAt

/-- The adatom density profile on the mask vanishes at the right edge of the stripe, x = w/2. -/
theorem adatom_density_zero_at_right_mask_edge (w l f t : ℝ) (hw : 0 < w) (hl : 0 < l) (hf : 0 < f) (ht : 0 < t) :
    f * t * (1 - cosh (w / 2 / l) / cosh (w / (2 * l))) = 0 := by
  field_simp
  ring

/-- For this density profile, the diffusion current leaving the mask through its right edge, per unit trench length, is f·l·tanh(w/(2l)). -/
theorem diffusion_current_through_right_mask_edge (w l f t : ℝ) (hw : 0 < w) (hl : 0 < l) (hf : 0 < f) (ht : 0 < t) :
    (-l ^ 2) / t * deriv (fun x ↦ f * t * (1 - cosh (x / l) / cosh (w / (2 * l)))) (w / 2) = f * l * tanh (w / (2 * l)) := by
  have hder : HasDerivAt (fun x ↦ f * t * (1 - cosh (x / l) / cosh (w / (2 * l)))) _ (w / 2) :=
    ((((hasDerivAt_id' _).div_const l).cosh.div_const (cosh (w / (2 * l)))).const_sub 1).const_mul (f * t)
  rw [hder.deriv]
  rw [Real.tanh_eq_sinh_div_cosh]
  field_simp

end IndiumAdatomDensityAndCurrentAt
